import Mathlib

/-!
# Density of states of a disordered honeycomb lattice at the Dirac point

A honeycomb lattice has nearest-neighbour matrix element −t (t > 0) and independent random site energies with a Cauchy distribution of half-width at half maximum γ > 0. Its averaged density of states at the Dirac point, E = 0, is an integral over two Bloch phases. After integration over one of them, the integrand is proportional to 1/√((w + 4cos²u)² − 16cos²u), where u is half the remaining phase, 0 ≤ u ≤ π/2.

In the theorems, w = 1 + (γ/t)² and v = tan u, so that cos²u = 1/(1 + v²). The remaining integral leads to a complete elliptic integral with parameter m = (1 − β)/2, where β = (w² + 4w − 8)/(w√(w(w + 8))). The theorems are algebraic steps in this evaluation.
-/

open Real

namespace DensityOfStatesOfADisordered

/-- The radicand (w + 4cos²u)² − 16cos²u, multiplied by (1 + v²)², is written as a polynomial in v = tan u that contains only even powers. -/
theorem radicand_eq_quartic_in_tan (w v : ℝ) (hw : 0 < w) (hv : 0 < v) :
    (w * (1 + v ^ 2) + 4) ^ 2 - 16 * (1 + v ^ 2) = w ^ 2 * v ^ 4 + 2 * (w ^ 2 + 4 * w - 8) * v ^ 2 + w * (w + 8) := by
  ring

/-- The quantity 1 − β², which equals 4m(1 − m) for the elliptic parameter m, is 64(w − 1)/(w³(w + 8)), where w − 1 is the squared disorder ratio (γ/t)². -/
theorem one_sub_beta_sq_eq (w : ℝ) (hw : 0 < w) :
    1 - (w ^ 2 + 4 * w - 8) ^ 2 / (w ^ 3 * (w + 8)) = 64 * (w - 1) / (w ^ 3 * (w + 8)) := by
  field_simp
  ring

end DensityOfStatesOfADisordered
